import Mathlib

/-!
# Heat loss of a Pirani wire from molecular to continuum conduction

A thin wire of radius aa runs along the axis of a tube of radius bb and is slightly hotter than the tube. A dilute ideal gas at pressure pp carries heat steadily, without convection. Molecules cross a thin sheath at the wire without collisions; outside it Fourier's law holds with thermal conductivity kk, independent of pressure.

ci is the internal heat capacity per molecule divided by Boltzmann's constant, and r the distance from the axis. D is a temperature excess over the tube: that of the gas at r = aa in the theorem on Fourier conduction, that of the wire in the theorem on the pressure response. The heat flux per wire area is ss·pp times the temperature jump at the wire. Lg is ln(bb/aa), Qf the heat loss per wire length, and phs the pressure at which Qf is half its high-pressure limit.
-/

open Real

namespace HeatLossOfAPiraniWire

/-- For a gas with heat capacity ratio γ = (5/2 + ci)/(3/2 + ci), half of (γ + 1)/(γ − 1) equals 2 + ci. This is the energy per molecule and per kelvin, in units of Boltzmann's constant, carried by a stream striking the wire. -/
theorem half_gamma_quotient_eq_two_add_internal_heat_capacity (ci : ℝ) (hci : 0 < ci) (hne : (5 / 2 + ci) / (3 / 2 + ci) - 1 ≠ 0) :
    ((5 / 2 + ci) / (3 / 2 + ci) + 1) / ((5 / 2 + ci) / (3 / 2 + ci) - 1) / 2 = 2 + ci := by
  field_simp
  ring

/-- If the gas temperature exceeds that of the tube by D·ln(bb/r)/ln(bb/aa), Fourier's law gives the heat flow per length through the cylinder of radius r as 2π·kk·D/ln(bb/aa), which does not depend on r. -/
theorem fourier_heat_flow_of_logarithmic_profile (r aa bb kk D : ℝ) (hr : 0 < r) (haa : 0 < aa) (hbb : 0 < bb) (hkk : 0 < kk) (hD : 0 < D)
    (hne : log (bb / aa) ≠ 0) :
    (-2) * π * r * kk * deriv (fun r ↦ D * log (bb / r) / log (bb / aa)) r = 2 * π * kk * D / log (bb / aa) := by
  have hder : HasDerivAt (fun r ↦ D * log (bb / r) / log (bb / aa)) _ r :=
    ((((hasDerivAt_const _ bb).fun_div (hasDerivAt_id' _) (by positivity)).log (by positivity)).const_mul D).div_const (log (bb / aa))
  rw [hder.deriv]
  field_simp
  ring

/-- The relative change of the heat loss per relative change of the pressure is phs/(pp + phs). -/
theorem logarithmic_pressure_sensitivity_of_heat_loss (aa kk ss pp Lg D Qf phs : ℝ) (haa : 0 < aa) (hkk : 0 < kk) (hss : 0 < ss) (hpp : 0 < pp)
    (hLg : 0 < Lg) (hD : 0 < D) (eQf : Qf = 2 * π * kk * D / (Lg + kk / (aa * ss * pp)))
    (ephs : phs = kk / (aa * ss * Lg)) :
    pp * deriv (fun pp ↦ 2 * π * kk * D / (Lg + kk / (aa * ss * pp))) pp / Qf = phs / (pp + phs) := by
  subst ephs eQf
  have hder : HasDerivAt (fun pp ↦ 2 * π * kk * D / (Lg + kk / (aa * ss * pp))) _ pp :=
    (hasDerivAt_const _ (2 * π * kk * D)).fun_div (((hasDerivAt_const _ kk).fun_div ((hasDerivAt_id' _).const_mul (aa * ss)) (by positivity)).const_add Lg) (by positivity)
  rw [hder.deriv]
  field_simp
  ring

/-- The derivative of aa·ln(bb/aa) with respect to the wire radius aa, at fixed tube radius, is ln(bb/aa) − 1. -/
theorem deriv_radius_mul_log_radius_ratio (aa bb : ℝ) (haa : 0 < aa) (hbb : 0 < bb) :
    deriv (fun aa ↦ aa * log (bb / aa)) aa = log (bb / aa) - 1 := by
  have hder : HasDerivAt (fun aa ↦ aa * log (bb / aa)) _ aa :=
    (hasDerivAt_id' _).fun_mul (((hasDerivAt_const _ bb).fun_div (hasDerivAt_id' _) (by positivity)).log (by positivity))
  rw [hder.deriv]
  field_simp
  ring

end HeatLossOfAPiraniWire
